import Mathlib

/-!
# White-line areas at the L₂,₃ edges of Pd and the 4d holes

X-ray absorption excites 2p electrons of Pd into empty 4d states, giving the L₃ (from 2p₃/₂) and L₂ (from 2p₁/₂) white lines. Premises are independent electrons, valence orbitals unchanged by the core hole, electric-dipole transitions, randomly oriented grains, one radial integral R = ∫ u₂ₚ r u₄d dr for all 2p→4d transitions, and separated edges whose windows cover the same empty d states, with all other absorption subtracted.

s5 and s3 are the numbers of 4d holes per Pd atom in the window with d₅/₂ and d₃/₂ character. q = (4π²α/3)R², with α the fine-structure constant. A white-line area is the integral of the cross-section divided by the photon energy, over the photon energy. Per Pd atom, the L₃ area is q(6·s5 + s3)/15 and the L₂ area is q·s3/3.
-/

open Real

namespace WhiteLineAreasAtTheL

/-- The L₃ and L₂ areas add up to 2q/5 times the total number of 4d holes, whatever their division between d₅/₂ and d₃/₂ character. -/
theorem sum_of_white_line_areas_proportional_to_total_holes (s5 s3 q : ℝ) (hs5 : 0 < s5) (hs3 : 0 < s3) (hq : 0 < q) :
    q * (6 * s5 + s3) / 15 + q * s3 / 3 = 2 / 5 * q * (s5 + s3) := by
  ring

/-- The ratio of the L₃ area to the L₂ area is 1/5 plus 6/5 times the ratio of d₅/₂ holes to d₃/₂ holes. -/
theorem white_line_area_ratio_from_hole_ratio (s5 s3 q : ℝ) (hs5 : 0 < s5) (hs3 : 0 < s3) (hq : 0 < q) :
    q * (6 * s5 + s3) / 15 / (q * s3 / 3) = 1 / 5 + 6 * s5 / (5 * s3) := by
  field_simp
  ring

/-- Five times the L₃ area minus the L₂ area, divided by 2q, gives the number of d₅/₂ holes. -/
theorem d_five_halves_holes_from_white_line_areas (s5 s3 q : ℝ) (hs5 : 0 < s5) (hs3 : 0 < s3) (hq : 0 < q) :
    (5 * q * (6 * s5 + s3) / 15 - q * s3 / 3) / (2 * q) = s5 := by
  field_simp
  ring

end WhiteLineAreasAtTheL
